import Mathlib

/-!
# Grand potential differences between vapour states in a gap between hydrophobic facets

Two parallel circular facets of radius a face each other at distance D in a liquid, at fixed temperature and chemical potential. The gap is divided into an inner cylinder of radius f·a, with 0 < f < 1, and the ring around it. Each cell holds liquid or vapour, and liquid–vapour walls are straight and perpendicular to the facets. The drive is sv = a(−2γ cos θ − Δp D)/(2γD), with liquid–vapour tension γ, contact angle θ measured through the liquid, and Δp the liquid pressure minus the vapour pressure. Grand potentials are counted from the liquid-filled gap in units of 2πγDa. They are f(1 − sv·f) for vapour in the inner cylinder only, (1 + f)(1 − sv(1 − f)) for vapour in the ring only, and 1 − sv for vapour in both.
-/

open Real

namespace GrandPotentialDifferencesBetweenVapourStates

/-- The grand potential with vapour only in the inner cylinder, minus that of the completely vapour-filled gap, equals (1 − f)(sv(1 + f) − 1) in units of 2πγDa. -/
theorem vapour_core_sub_full_vapour_level (f sv : ℝ) (hf : 0 < f) (hsv : 0 < sv) :
    f * (1 - sv * f) - (1 - sv) = (1 - f) * (sv * (1 + f) - 1) := by
  ring

/-- The grand potential with vapour only in the ring, minus that of the completely vapour-filled gap, equals f + sv·f² in units of 2πγDa. -/
theorem vapour_ring_sub_full_vapour_level (f sv : ℝ) (hf : 0 < f) (hsv : 0 < sv) :
    (1 + f) * (1 - sv * (1 - f)) - (1 - sv) = f + sv * f ^ 2 := by
  ring

end GrandPotentialDifferencesBetweenVapourStates
